import Mathlib

/-!
# Mean and scatter of two-step capture times of an oxide hole trap

A hole trap in a gate oxide has a neutral state 1, a metastable positive state 2′ and a stable positive state 2. It captures by the Markov process 1 ⇌ 2′ → 2 with constant rates: a for 1 → 2′, b for the return 2′ → 1, and c for 2′ → 2. Here all three rates are positive. The capture time runs from a start in state 1 to the first arrival in state 2. The symbol mean denotes its average, and v denotes its scatter, the squared coefficient of variation (variance divided by mean²). The expressions mean = (a + b + c)/(ac) and v = 1 − 2ac/(a + b + c)², which follow from the Laplace transform of the capture-time density, are taken as premises. The theorems are algebraic consequences of them.
-/

open Real

namespace MeanAndScatterOfTwoStep

/-- The scatter v of the capture time minus 1/2 equals ((a − c)² + b² + 2b(a + c)) / (2(a + b + c)²). -/
theorem scatter_excess_over_one_half (a b c v : ℝ) (ha : 0 < a) (hb : 0 < b) (hc : 0 < c)
    (ev : v = 1 - 2 * a * c / (a + b + c) ^ 2) :
    v - 1 / 2 = ((a - c) ^ 2 + b ^ 2 + 2 * b * (a + c)) / (2 * (a + b + c) ^ 2) := by
  subst ev
  field_simp
  ring

/-- The mean capture time and the scatter give the product of the two forward rates: ac = 2/(mean²·(1 − v)), provided the denominator is nonzero. -/
theorem forward_rate_product_from_mean_and_scatter (a b c mean v : ℝ) (ha : 0 < a) (hb : 0 < b) (hc : 0 < c) (hne : mean ^ 2 * (1 - v) ≠ 0)
    (emean : mean = (a + b + c) / (a * c)) (ev : v = 1 - 2 * a * c / (a + b + c) ^ 2) :
    2 / (mean ^ 2 * (1 - v)) = a * c := by
  subst ev emean
  field_simp
  ring

/-- The mean capture time and the scatter give the sum of the three rates: a + b + c = 2/(mean·(1 − v)), provided the denominator is nonzero. -/
theorem rate_sum_from_mean_and_scatter (a b c mean v : ℝ) (ha : 0 < a) (hb : 0 < b) (hc : 0 < c) (hne : mean * (1 - v) ≠ 0)
    (emean : mean = (a + b + c) / (a * c)) (ev : v = 1 - 2 * a * c / (a + b + c) ^ 2) :
    2 / (mean * (1 - v)) = a + b + c := by
  subst ev emean
  field_simp
  ring

end MeanAndScatterOfTwoStep
